import Mathlib

/-!
# Algebraic steps for the picture-change correction and the field gradient in a 2p state

A Dirac electron, in atomic units, has the small component ψ_S = Xψ_L, with ψ_L the large one. Its two-component Hamiltonian contains the kinetic expression c σ·p X + cX†σ·p − 2c²X†X. Here ep = 1/c, and the positive numbers k and Xs stand in for the operators σ·p and X.

The field gradient at a point nucleus of charge Z is probed by q = (t² − 3z²)/D^(5/2), with D = t² + a². Here t is the distance from the nucleus, z the axial coordinate and a a smoothing width, all in units of 1/Z. The spin–orbit picture-change correction to q contains the factor 2/D^(5/2) − 5(t² − 3z²)/D^(7/2). For a 2p₃/₂ state with m = ±3/2, the angular average of t² − 3z² is taken as given: (2/5)t². The symbol gr denotes the unnormalised nonrelativistic 2p radial function t·exp(−t/2).
-/

open Real

namespace AlgebraicStepsForThePictureChange

/-- With positive numbers k and Xs in place of σ·p and X, and c = 1/ep, the kinetic expression 2c·k·Xs − 2c²·Xs² equals the nonrelativistic kinetic energy k²/2 minus 2c²(Xs − k/(2c))². -/
theorem kinetic_expression_completed_square (k ep Xs : ℝ) (hk : 0 < k) (hep : 0 < ep) (hXs : 0 < Xs) :
    2 * k * Xs / ep - 2 * Xs ^ 2 / ep ^ 2 = k ^ 2 / 2 - 2 * (Xs - k * ep / 2) ^ 2 / ep ^ 2 := by
  field_simp
  ring

/-- With t² − 3z² replaced by its angular average (2/5)t², the spin–orbit factor of the field-gradient operator equals 2a²/D^(7/2), where D = t² + a² and t and a are positive. -/
theorem averaged_spin_orbit_factor_simplifies (t a : ℝ) (ht : 0 < t) (ha : 0 < a) :
    2 / (√(t ^ 2 + a ^ 2)) ^ 5 - 5 * (2 / 5) * t ^ 2 / (√(t ^ 2 + a ^ 2)) ^ 7 = 2 * a ^ 2 / (√(t ^ 2 + a ^ 2)) ^ 7 := by
  field_simp
  rw [Real.sq_sqrt (by positivity)]
  ring

/-- For t > 0, the 2p radial function gr = t·exp(−t/2) satisfies d(gr)/dt − gr/t = −gr/2. -/
theorem radial_2p_derivative_identity (t gr : ℝ) (ht : 0 < t) (egr : gr = t * exp ((-t) / 2)) :
    deriv (fun t ↦ t * exp ((-t) / 2)) t - gr / t = (-gr) / 2 := by
  subst egr
  have hder : HasDerivAt (fun t ↦ t * exp ((-t) / 2)) _ t :=
    (hasDerivAt_id' _).fun_mul ((hasDerivAt_id' _).fun_neg.div_const 2).exp
  rw [hder.deriv]
  field_simp
  ring

end AlgebraicStepsForThePictureChange
